import Mathlib

/-!
# Second-order Landau ferroelectric: polar state, switching threshold and clamping by a substrate

A uniformly polarised ferroelectric layer has free energy density G = −aP²/2 + bP⁴/4 − EP, with polarisation P and field E along its normal. With Ps = √(a/b), p = P/Ps and e = E/(aPs), stationary states obey e = p³−p. The negative minimum disappears at p = −1/√3, at the reduced coercive field e_c = 2/(3√3). Landau–Khalatnikov relaxation makes dp/dt proportional to e+p−p³. Write x = p+1/√3 and z = e/e_c−1.

A cubic crystal film is coherent with a rigid substrate, its top face stress-free. K11 and K12 are the stiffnesses C₁₁ and C₁₂, and Ms is the biaxial modulus. The substrate imposes the misfit strain us relative to the nonpolar crystal. Qs is the electrostrictive coefficient Q₁₂, and xi = us−Qs·P² is the elastic strain along both in-plane axes. The stress-free crystal's a and b are afs and bfs.
-/

open Real

namespace SecondOrderLandauFerroelectricPolarState

/-- For positive a and b, the spontaneous polarisation Ps = √(a/b) satisfies bPs³ = aPs, the equation of state at zero field. -/
theorem spontaneous_polarisation_solves_zero_field_equation_of_state (a b : ℝ) (ha : 0 < a) (hb : 0 < b) :
    b * (√(a / b)) ^ 3 = a * √(a / b) := by
  grind

/-- At the coercive field, the cubic p³ − p − e_c factorises with a double root at p = −1/√3 and a simple root at p = 2/√3. -/
theorem equation_of_state_factorises_at_coercive_field (p : ℝ) :
    (p + 1 / √3) ^ 2 * (p - 2 / √3) = p ^ 3 - p - 2 / (3 * √3) := by
  grind

/-- Above threshold (z > 0), the reduced driving force e + p − p³ at e = (1 + z)e_c and p = x − 1/√3 equals √3·w² + x²(√3 − x), where w = √(2z)/3. -/
theorem driving_force_above_threshold_expanded_about_spinodal (x z : ℝ) (hz : 0 < z) :
    2 * (1 + z) / (3 * √3) + (x - 1 / √3) - (x - 1 / √3) ^ 3 = √3 * (√(2 * z) / 3) ^ 2 + x ^ 2 * (√3 - x) := by
  grind

/-- For positive K11 and K12, the cubic elastic energy density with both in-plane strains equal to xi and normal strain −2·K12·xi/K11, the value for a free top face, equals xi² times the biaxial modulus K11 + K12 − 2·K12²/K11. -/
theorem film_elastic_energy_eq_biaxial_modulus_mul_strain_sq (xi K11 K12 : ℝ) (hK11 : 0 < K11) (hK12 : 0 < K12) :
    K11 * (2 * xi ^ 2 + ((-2) * K12 * xi / K11) ^ 2) / 2 + K12 * (xi ^ 2 + 2 * xi * ((-2) * K12 * xi / K11)) = (K11 + K12 - 2 * K12 ^ 2 / K11) * xi ^ 2 := by
  field_simp
  ring

/-- For positive K11 and K12, the biaxial modulus K11 + K12 − 2·K12²/K11 equals (K11 − K12)(K11 + 2·K12)/K11. -/
theorem biaxial_modulus_factorises (K11 K12 : ℝ) (hK11 : 0 < K11) (hK12 : 0 < K12) :
    K11 + K12 - 2 * K12 ^ 2 / K11 = (K11 - K12) * (K11 + 2 * K12) / K11 := by
  field_simp
  ring

/-- For positive afs, bfs, Ms, Qs and us, adding the elastic energy Ms·(us − Qs·P²)² to the stress-free, zero-field free energy gives a quartic of the same form with a = afs + 4·Ms·Qs·us and b = bfs + 4·Ms·Qs², plus the constant Ms·us². -/
theorem substrate_renormalises_landau_coefficients (P afs bfs Ms Qs us : ℝ) (hafs : 0 < afs) (hbfs : 0 < bfs) (hMs : 0 < Ms) (hQs : 0 < Qs)
    (hus : 0 < us) :
    (-afs) * P ^ 2 / 2 + bfs * P ^ 4 / 4 + Ms * (us - Qs * P ^ 2) ^ 2 = (-(afs + 4 * Ms * Qs * us)) * P ^ 2 / 2 + (bfs + 4 * Ms * Qs ^ 2) * P ^ 4 / 4 + Ms * us ^ 2 := by
  ring

end SecondOrderLandauFerroelectricPolarState
